import Mathlib

/-!
# Film stress from grain growth with stretchable grain boundaries

In a film on a rigid substrate, square columnar grains grow from side d0q to side dq. The grains are linearly elastic with biaxial modulus Mq, without plastic flow. The stress σ is uniform, equal-biaxial and positive in tension. The substrate fixes the mean in-plane strain σ/Mq + w/d, where d is the grain size and w a boundary's excess width. Either w is the constant bq, or w = bq + sq·σ, with zero-stress width bq and excess compliance sq.

The initial stress is pq. The added stress is Bq = Mq·bq·(1/d0q − 1/dq) for constant width, and Dq = Bq·(1 + sq·pq/bq)/(1 + Mq·sq/dq) for the linear law. Pq is the total stress under the linear law at inverse grain size rq = 1/d, the number of boundaries per unit length. The parameters Mq, bq, sq, d0q, dq, pq and rq are taken positive.
-/

open Real

namespace FilmStressFromGrainGrowthWith

/-- With constant boundary width bq, the mean strain at stress pq + Bq and grain size dq equals the initial mean strain. -/
theorem constant_width_stress_preserves_strain (Mq bq d0q dq pq Bq : ℝ) (hMq : 0 < Mq) (hbq : 0 < bq) (hd0q : 0 < d0q) (hdq : 0 < dq)
    (hpq : 0 < pq) (eBq : Bq = Mq * bq * (1 / d0q - 1 / dq)) :
    (pq + Bq) / Mq + bq / dq = pq / Mq + bq / d0q := by
  subst eBq
  field_simp
  ring

/-- With boundary width bq + sq·σ, the mean strain at stress pq + Dq and grain size dq equals the initial mean strain. -/
theorem linear_width_stress_preserves_strain (Mq bq sq d0q dq pq Bq Dq : ℝ) (hMq : 0 < Mq) (hbq : 0 < bq) (hsq : 0 < sq)
    (hd0q : 0 < d0q) (hdq : 0 < dq) (hpq : 0 < pq) (eBq : Bq = Mq * bq * (1 / d0q - 1 / dq))
    (eDq : Dq = Bq * (1 + sq * pq / bq) / (1 + Mq * sq / dq)) :
    (pq + Dq) / Mq + (bq + sq * (pq + Dq)) / dq = pq / Mq + (bq + sq * pq) / d0q := by
  subst eDq eBq
  field_simp
  ring

/-- At zero excess compliance, the formula for the added stress under the linear law reduces to the constant-width value Bq. -/
theorem zero_compliance_gives_constant_width_stress (Mq bq d0q dq pq Bq : ℝ) (hMq : 0 < Mq) (hbq : 0 < bq) (hd0q : 0 < d0q) (hdq : 0 < dq)
    (hpq : 0 < pq) (hne : 1 + Mq * 0 / dq ≠ 0) (eBq : Bq = Mq * bq * (1 / d0q - 1 / dq)) :
    Mq * bq * (1 / d0q - 1 / dq) * (1 + 0 * pq / bq) / (1 + Mq * 0 / dq) = Bq := by
  subst eBq
  ring

/-- The added stress under the linear law differs from the constant-width value by Bq·(sq·pq/bq − Mq·sq/dq)/(1 + Mq·sq/dq). -/
theorem exact_correction_to_added_stress (Mq bq sq d0q dq pq Bq Dq : ℝ) (hMq : 0 < Mq) (hbq : 0 < bq) (hsq : 0 < sq)
    (hd0q : 0 < d0q) (hdq : 0 < dq) (hpq : 0 < pq) (eBq : Bq = Mq * bq * (1 / d0q - 1 / dq))
    (eDq : Dq = Bq * (1 + sq * pq / bq) / (1 + Mq * sq / dq)) :
    Dq - Bq = Bq * (sq * pq / bq - Mq * sq / dq) / (1 + Mq * sq / dq) := by
  subst eDq eBq
  field_simp
  ring

/-- The term of the added stress that is first order in the excess compliance, sq times the derivative with respect to the compliance at zero, is Bq·(sq·pq/bq − Mq·sq/dq). -/
theorem first_order_correction_to_added_stress (Mq bq sq d0q dq pq Bq : ℝ) (hMq : 0 < Mq) (hbq : 0 < bq) (hsq : 0 < sq) (hd0q : 0 < d0q)
    (hdq : 0 < dq) (hpq : 0 < pq) (hne : 1 + Mq * 0 / dq ≠ 0)
    (eBq : Bq = Mq * bq * (1 / d0q - 1 / dq)) :
    sq * deriv (fun sq ↦ Mq * bq * (1 / d0q - 1 / dq) * (1 + sq * pq / bq) / (1 + Mq * sq / dq)) 0 = Bq * (sq * pq / bq - Mq * sq / dq) := by
  subst eBq
  have hder : HasDerivAt (fun sq ↦ Mq * bq * (1 / d0q - 1 / dq) * (1 + sq * pq / bq) / (1 + Mq * sq / dq)) _ 0 :=
    (((((hasDerivAt_id' _).mul_const pq).div_const bq).const_add 1).const_mul (Mq * bq * (1 / d0q - 1 / dq))).fun_div ((((hasDerivAt_id' _).const_mul Mq).div_const dq).const_add 1) (by positivity)
  rw [hder.deriv]
  ring

/-- The derivative of the total stress with respect to the inverse grain size rq is minus the film modulus Mq/(1 + Mq·sq·rq) times the current boundary width bq + sq·Pq. -/
theorem stress_derivative_in_inverse_grain_size (Mq bq sq d0q pq rq Pq : ℝ) (hMq : 0 < Mq) (hbq : 0 < bq) (hsq : 0 < sq) (hd0q : 0 < d0q)
    (hpq : 0 < pq) (hrq : 0 < rq)
    (ePq : Pq = pq + Mq * (bq + sq * pq) * (1 / d0q - rq) / (1 + Mq * sq * rq)) :
    deriv (fun rq ↦ pq + Mq * (bq + sq * pq) * (1 / d0q - rq) / (1 + Mq * sq * rq)) rq = (-Mq) * (bq + sq * Pq) / (1 + Mq * sq * rq) := by
  subst ePq
  have hder : HasDerivAt (fun rq ↦ pq + Mq * (bq + sq * pq) * (1 / d0q - rq) / (1 + Mq * sq * rq)) _ rq :=
    ((((hasDerivAt_id' _).const_sub (1 / d0q)).const_mul (Mq * (bq + sq * pq))).fun_div (((hasDerivAt_id' _).const_mul (Mq * sq)).const_add 1) (by positivity)).const_add pq
  rw [hder.deriv]
  field_simp
  ring

/-- At every inverse grain size rq, the product of the boundary width bq + sq·Pq and the factor 1 + Mq·sq·rq equals its initial value. -/
theorem width_times_softening_factor_is_conserved (Mq bq sq d0q pq rq Pq : ℝ) (hMq : 0 < Mq) (hbq : 0 < bq) (hsq : 0 < sq) (hd0q : 0 < d0q)
    (hpq : 0 < pq) (hrq : 0 < rq)
    (ePq : Pq = pq + Mq * (bq + sq * pq) * (1 / d0q - rq) / (1 + Mq * sq * rq)) :
    (bq + sq * Pq) * (1 + Mq * sq * rq) = (bq + sq * pq) * (1 + Mq * sq / d0q) := by
  subst ePq
  field_simp
  ring

/-- The correction Dq − Bq equals Mq times the difference between the boundary stretch per unit length in the initial state, sq·pq/d0q, and in the final state, sq·(pq + Dq)/dq. -/
theorem correction_is_initial_minus_final_boundary_stretch (Mq bq sq d0q dq pq Bq Dq : ℝ) (hMq : 0 < Mq) (hbq : 0 < bq) (hsq : 0 < sq)
    (hd0q : 0 < d0q) (hdq : 0 < dq) (hpq : 0 < pq) (eBq : Bq = Mq * bq * (1 / d0q - 1 / dq))
    (eDq : Dq = Bq * (1 + sq * pq / bq) / (1 + Mq * sq / dq)) :
    Dq - Bq = Mq * sq * (pq / d0q - (pq + Dq) / dq) := by
  subst eDq eBq
  field_simp
  ring

/-- For a film that starts free of stress, the stress deficit relative to the constant-width value is, to first order in sq, the parabola Mq²·bq·sq·rq·(1/d0q − rq) in rq. -/
theorem first_order_deficit_is_parabola_in_inverse_grain_size (Mq bq sq d0q rq : ℝ) (hMq : 0 < Mq) (hbq : 0 < bq) (hsq : 0 < sq) (hd0q : 0 < d0q)
    (hrq : 0 < rq) (hne : 1 + Mq * 0 * rq ≠ 0) :
    (-sq) * deriv (fun sq ↦ 0 + Mq * (bq + sq * 0) * (1 / d0q - rq) / (1 + Mq * sq * rq)) 0 = Mq * bq * Mq * sq * rq * (1 / d0q - rq) := by
  have hder : HasDerivAt (fun sq ↦ 0 + Mq * (bq + sq * 0) * (1 / d0q - rq) / (1 + Mq * sq * rq)) _ 0 :=
    ((((((hasDerivAt_id' _).mul_const 0).const_add bq).const_mul Mq).mul_const (1 / d0q - rq)).fun_div ((((hasDerivAt_id' _).const_mul Mq).mul_const rq).const_add 1) (by positivity)).const_add 0
  rw [hder.deriv]
  ring

/-- For a film that starts free of stress, the added stress under the linear law differs from Bq by −Bq·ℓ/(dq + ℓ), where ℓ is the length Mq·sq. -/
theorem correction_for_stress_free_start (Mq bq sq d0q dq Bq : ℝ) (hMq : 0 < Mq) (hbq : 0 < bq) (hsq : 0 < sq) (hd0q : 0 < d0q)
    (hdq : 0 < dq) (eBq : Bq = Mq * bq * (1 / d0q - 1 / dq)) :
    Mq * bq * (1 / d0q - 1 / dq) * (1 + sq * 0 / bq) / (1 + Mq * sq / dq) - Bq = (-Bq) * Mq * sq / (dq + Mq * sq) := by
  subst eBq
  field_simp
  ring

/-- If the initial stress is Mq·bq/dq, the added stress under the linear law equals the constant-width value Bq, for any positive excess compliance sq. -/
theorem correction_vanishes_at_crossover_initial_stress (Mq bq sq d0q dq Bq : ℝ) (hMq : 0 < Mq) (hbq : 0 < bq) (hsq : 0 < sq) (hd0q : 0 < d0q)
    (hdq : 0 < dq) (eBq : Bq = Mq * bq * (1 / d0q - 1 / dq)) :
    Mq * bq * (1 / d0q - 1 / dq) * (1 + sq * (Mq * bq / dq) / bq) / (1 + Mq * sq / dq) = Bq := by
  subst eBq
  field_simp

end FilmStressFromGrainGrowthWith
